import Mathlib

/-!
# Surface capture of a mobile defect in competition with bulk sinks

A mobile defect is finally either captured at a surface or lost to evenly spread bulk sinks. There is no drift.

In the discrete model, an endless chain of equal sites leads down from the surface site. gs is the rate of capture from the surface site, w the hop rate to a neighbouring site (each way), and ks the loss rate to sinks from any site. lam is the probability that a defect gone one site deeper ever returns to the site it left. P1s is the capture probability from the surface site.

In the continuum model, the defect starts at depth x. D is the constant diffusion coefficient, s the surface recombination velocity, L = √(Dτ) the diffusion length with bulk lifetime τ, and Pc the capture probability. The time-integrated concentration at depth y, between surface and start, is
G(y) = L/(2D) · [exp(−(x − y)/L) + (D/L − s)/(D/L + s) · exp(−(x + y)/L)].
-/

open Real

namespace SurfaceCaptureOfAMobileDefect

/-- Let p = gs/(gs + w + ks) be the probability of capture on a visit to the surface site, and q = w·lam/(gs + w + ks) the probability of going down and coming back. Then p/(1 − q) equals the closed form P1s = 1/(1 + (w/gs)(1/lam − 1)). -/
theorem capture_probability_from_repeated_visits (w gs lam P1s ks : ℝ) (hw : 0 < w) (hgs : 0 < gs) (hlam : 0 < lam)
    (hne : 1 + w / gs * (1 / lam - 1) ≠ 0) (hne1 : 1 - w * lam / (gs + w + ks) ≠ 0)
    (hne2 : gs + w + ks ≠ 0) (eP1s : P1s = 1 / (1 + w / gs * (1 / lam - 1)))
    (eks : ks = w * (lam + 1 / lam - 2)) :
    gs / (gs + w + ks) / (1 - w * lam / (gs + w + ks)) = P1s := by
  subst eks eP1s
  grind

/-- The time-integrated concentration G satisfies the surface condition D·G′(0) = s·G(0), where the derivative is taken with respect to the depth y. -/
theorem integrated_concentration_satisfies_surface_condition (L D s x : ℝ) (hL : 0 < L) (hD : 0 < D) (hs : 0 < s) (hx : 0 < x) :
    D * deriv (fun y ↦ L / (2 * D) * (exp ((-(x - y)) / L) + (D / L - s) / (D / L + s) * exp ((-(x + y)) / L))) 0 = s * (L / (2 * D) * (exp ((-(x - 0)) / L) + (D / L - s) / (D / L + s) * exp ((-(x + 0)) / L))) := by
  have hder : HasDerivAt (fun y ↦ L / (2 * D) * (exp ((-(x - y)) / L) + (D / L - s) / (D / L + s) * exp ((-(x + y)) / L))) _ 0 :=
    ((((hasDerivAt_id' _).const_sub x).fun_neg.div_const L).exp.fun_add ((((hasDerivAt_id' _).const_add x).fun_neg.div_const L).exp.const_mul ((D / L - s) / (D / L + s)))).const_mul (L / (2 * D))
  rw [hder.deriv]
  field_simp
  ring

/-- The time-integrated flux into the surface, s·G(0), equals the capture probability Pc = exp(−x/L)/(1 + D/(sL)) for a defect started at depth x. -/
theorem time_integrated_surface_flux_eq_capture_probability (L D s x Pc : ℝ) (hL : 0 < L) (hD : 0 < D) (hs : 0 < s) (hx : 0 < x)
    (ePc : Pc = exp ((-x) / L) / (1 + D / (s * L))) :
    s * (L / (2 * D) * (exp ((-(x - 0)) / L) + (D / L - s) / (D / L + s) * exp ((-(x + 0)) / L))) = Pc := by
  subst ePc
  field_simp
  ring

end SurfaceCaptureOfAMobileDefect
